import Mathlib

/-!
# Dissociation of F₂ in a stirred chamber: a two-state model

Pure F₂ flows into a well-stirred chamber, where each fluorine nucleus is bound in F₂ or free as F. Electrons dissociate each molecule at frequency a, each atom recombines into F₂ at the wall at frequency w, and the pump removes both species at frequency r, the inverse residence time. These frequencies are constant and positive, and lam = a + w + r. The source src counts nuclei entering per unit volume and time. With the electrons switched on at t = 0 in a steady F₂ flow, the total density of nuclei stays src/r; ft and bt are the densities of free and bound nuclei at time t. Pt is the probability that a nucleus, entering bound and still in the chamber, is free at age t. The steady dissociation degree, the fraction of free nuclei, is a/lam.
-/

open Real

namespace DissociationOfFInAStirred

/-- For t > 0, the free density ft = (src/r)(a/lam)(1 − exp(−lam·t)) has time derivative a·bt − (w + r)·ft, with bt = src/r − ft: gain by dissociation minus loss to the wall and the pump. -/
theorem free_density_transient_satisfies_balance (a w r src t lam ft bt : ℝ) (ha : 0 < a) (hw : 0 < w) (hr : 0 < r) (hsrc : 0 < src)
    (ht : 0 < t) (elam : lam = a + w + r)
    (eft : ft = src / r * (a / lam) * (1 - exp ((-lam) * t))) (ebt : bt = src / r - ft) :
    deriv (fun t ↦ src / r * (a / (a + w + r)) * (1 - exp ((-(a + w + r)) * t))) t = a * bt - (w + r) * ft := by
  subst ebt eft elam
  have hder : HasDerivAt (fun t ↦ src / r * (a / (a + w + r)) * (1 - exp ((-(a + w + r)) * t))) _ t :=
    (((hasDerivAt_id' _).const_mul (-(a + w + r))).exp.const_sub 1).const_mul (src / r * (a / (a + w + r)))
  rw [hder.deriv]
  field_simp
  ring

/-- For t > 0, the bound density bt = src/r − ft, with ft = (src/r)(a/lam)(1 − exp(−lam·t)), has time derivative src − (a + r)·bt + w·ft: the feed, minus dissociation and pumping, plus the return from the wall. -/
theorem bound_density_transient_satisfies_balance (a w r src t lam ft bt : ℝ) (ha : 0 < a) (hw : 0 < w) (hr : 0 < r) (hsrc : 0 < src)
    (ht : 0 < t) (elam : lam = a + w + r)
    (eft : ft = src / r * (a / lam) * (1 - exp ((-lam) * t))) (ebt : bt = src / r - ft) :
    deriv (fun t ↦ src / r - src / r * (a / (a + w + r)) * (1 - exp ((-(a + w + r)) * t))) t = src - (a + r) * bt + w * ft := by
  subst ebt eft elam
  have hder : HasDerivAt (fun t ↦ src / r - src / r * (a / (a + w + r)) * (1 - exp ((-(a + w + r)) * t))) _ t :=
    ((((hasDerivAt_id' _).const_mul (-(a + w + r))).exp.const_sub 1).const_mul (src / r * (a / (a + w + r)))).const_sub (src / r)
  rw [hder.deriv]
  field_simp
  ring

/-- At age t > 0, the probability Pt = [a/(a + w)](1 − exp(−(a + w)t)) that a nucleus is free satisfies dPt/dt = a(1 − Pt) − w·Pt. -/
theorem free_probability_satisfies_rate_equation (a w t Pt : ℝ) (ha : 0 < a) (hw : 0 < w) (ht : 0 < t)
    (ePt : Pt = a / (a + w) * (1 - exp ((-(a + w)) * t))) :
    deriv (fun t ↦ a / (a + w) * (1 - exp ((-(a + w)) * t))) t = a * (1 - Pt) - w * Pt := by
  subst ePt
  have hder : HasDerivAt (fun t ↦ a / (a + w) * (1 - exp ((-(a + w)) * t))) _ t :=
    (((hasDerivAt_id' _).const_mul (-(a + w))).exp.const_sub 1).const_mul (a / (a + w))
  rw [hder.deriv]
  field_simp
  ring

/-- The free fraction a/(a + w) at which electrons and wall alone balance, multiplied by 1 − r/lam, equals the steady dissociation degree a/lam. -/
theorem electron_wall_balance_times_factor_eq_dissociation_degree (a w r lam : ℝ) (ha : 0 < a) (hw : 0 < w) (hr : 0 < r) (elam : lam = a + w + r) :
    a / (a + w) * (1 - r / lam) = a / lam := by
  subst elam
  field_simp
  ring

end DissociationOfFInAStirred
